import Mathlib

/-!
# Dipolar second moment in cubic lattices: dependence on field direction and spacing

Identical spins occupy every site of a rigid simple, body-centred or face-centred cubic lattice and interact only by magnetic dipole–dipole coupling. For a high static field, high temperature and weak driving, the second moment of the resonance line is M₂ = a + bΛ, where Λ is the sum of the fourth powers of the field's direction cosines. The coefficients a and b are independent of the field direction and proportional to the inverse sixth power of the nearest-neighbour distance. This form of M₂ is background and is not proved here.

In the theorems, l1, l2, l3 are the components of the field direction along the cube edges, ll is the sum of their squares, and lq is the sum of their fourth powers. For a unit vector, ll = 1 and lq = Λ. The variable x is the nearest-neighbour distance.
-/

open Real

namespace DipolarSecondMomentInCubicLattices

/-- The difference lq − ll²/3 equals the sum of the squared deviations of l1², l2², l3² from ll/3. For a unit field direction, this writes Λ − 1/3 as a sum of three squares. -/
theorem fourth_power_sum_excess_eq_sum_of_squares (l1 l2 l3 ll lq : ℝ) (ell : ll = l1 ^ 2 + l2 ^ 2 + l3 ^ 2)
    (elq : lq = l1 ^ 4 + l2 ^ 4 + l3 ^ 4) :
    lq - ll ^ 2 / 3 = (l1 ^ 2 - ll / 3) ^ 2 + (l2 ^ 2 - ll / 3) ^ 2 + (l3 ^ 2 - ll / 3) ^ 2 := by
  subst elq ell
  ring

/-- For a vector in the (111) plane, whose third component is −(l1 + l2), the sum of the fourth powers of the components is half the square of the sum of their squares. For a unit field direction in this plane, this reads Λ = 1/2. -/
theorem fourth_power_sum_in_111_plane (l1 l2 : ℝ) :
    l1 ^ 4 + l2 ^ 4 + (l1 + l2) ^ 4 = (l1 ^ 2 + l2 ^ 2 + (l1 + l2) ^ 2) ^ 2 / 2 := by
  ring

/-- For a positive nearest-neighbour distance x, the factor 1/x⁶ in the second moment has logarithmic derivative −6 with respect to ln x: x times its derivative with respect to x, divided by the factor itself, equals −6. -/
theorem inverse_sixth_power_log_derivative_eq_neg_six (x : ℝ) (hx : 0 < x) :
    x * deriv (fun x ↦ 1 / x ^ 6) x * x ^ 6 = -6 := by
  have hder : HasDerivAt (fun x ↦ 1 / x ^ 6) _ x :=
    (hasDerivAt_const _ 1).fun_div ((hasDerivAt_id' _).fun_pow 6) (by positivity)
  rw [hder.deriv]
  field_simp
  ring

end DipolarSecondMomentInCubicLattices
